import Mathlib

/-!
# Growth flux of silicon from trichlorosilane and hydrogen

Silicon grows from SiHCl₃ and H₂ in two irreversible steps. SiHCl₃ adsorbs on free surface sites as SiCl₂ and releases HCl; gas-phase H₂ then reduces the SiCl₂ to Si and leaves a free site.

A is the adsorption rate constant times the SiHCl₃ concentration at the surface, which is the adsorption flux if all sites are free. B is the reduction rate constant times the H₂ concentration at the surface, which is the reduction flux if all sites hold SiCl₂. Both are positive. In the steady state the two steps have equal fluxes, and the molar flux of Si into the crystal is A · B / (A + B). This rate law is the premise here. The rate constants are held fixed in the reaction orders.
-/

open Real

namespace GrowthFluxOfSiliconFromTrichlorosilane

/-- The adsorption-limited growth flux with its first correction, A · (1 − A/B), divided by the full growth flux is 1 − (A/B)². -/
theorem corrected_adsorption_limit_div_growth_flux (A B : ℝ) (hA : 0 < A) (hB : 0 < B) :
    A * (1 - A / B) / (A * B / (A + B)) = 1 - (A / B) ^ 2 := by
  field_simp
  ring

/-- The reaction order of growth in SiHCl₃, which is the logarithmic slope of the growth flux in A at fixed B, is 1 / (1 + A/B). -/
theorem reaction_order_in_trichlorosilane (A B : ℝ) (hA : 0 < A) (hB : 0 < B) :
    A * deriv (fun A ↦ log (A * B / (A + B))) A = 1 / (1 + A / B) := by
  have hder : HasDerivAt (fun A ↦ log (A * B / (A + B))) _ A :=
    (((hasDerivAt_id' _).mul_const B).fun_div ((hasDerivAt_id' _).add_const B) (by positivity)).log (by positivity)
  rw [hder.deriv]
  field_simp
  ring

/-- The reaction order of growth in H₂, which is the logarithmic slope of the growth flux in B at fixed A, is (A/B) / (1 + A/B). -/
theorem reaction_order_in_hydrogen (A B : ℝ) (hA : 0 < A) (hB : 0 < B) :
    B * deriv (fun B ↦ log (A * B / (A + B))) B = A / B / (1 + A / B) := by
  have hder : HasDerivAt (fun B ↦ log (A * B / (A + B))) _ B :=
    (((hasDerivAt_id' _).const_mul A).fun_div ((hasDerivAt_id' _).const_add A) (by positivity)).log (by positivity)
  rw [hder.deriv]
  field_simp
  ring

end GrowthFluxOfSiliconFromTrichlorosilane
